import Mathlib

/-!
# Growth laws of an SRAM cell near its metastable point

An SRAM cell is written by a pulse on its wordline. The amplitude u of the growing mode, a voltage, is measured from the separatrix u = 0 between the two stored states.

In the linear model with constant access currents, el is the growth rate of this mode with the wordline off, p is du/dt at u = 0 with the wordline on, and z is the time since u crossed zero, with the wordline still on. The amplitude is then u = (p/el)(exp(el·z) − 1).

A nonlinear matched cell with the wordline off is assumed to follow du/dt = el·u·(1 − u²/A²), where ±A are the amplitudes of the stored states. Here s = u/A, and du/dt divided by el·A is s(1 − s²), with linear part s.
-/

open Real

namespace GrowthLawsOfAnSramCell

/-- With the wordline on, the amplitude (p/el)(exp(el·z) − 1) has a time derivative equal to el times the amplitude plus p, at any time z > 0 after the crossing. -/
theorem write_amplitude_satisfies_driven_growth_equation (el p z : ℝ) (hel : 0 < el) (hp : 0 < p) (hz : 0 < z) :
    deriv (fun z ↦ p / el * (exp (el * z) - 1)) z = el * (p / el * (exp (el * z) - 1)) + p := by
  have hder : HasDerivAt (fun z ↦ p / el * (exp (el * z) - 1)) _ z :=
    (((hasDerivAt_id' _).const_mul el).exp.sub_const 1).const_mul (p / el)
  rw [hder.deriv]
  field_simp
  ring

/-- For the cubic growth law, the reciprocal of the scaled rate s(1 − s²) minus the reciprocal of its linear part s equals s/(1 − s²), for s > 0 and s ≠ 1. -/
theorem reciprocal_cubic_rate_minus_reciprocal_linear_rate (s : ℝ) (hs : 0 < s) (hne : s * (1 - s ^ 2) ≠ 0) (hne1 : 1 - s ^ 2 ≠ 0) :
    1 / (s * (1 - s ^ 2)) - 1 / s = s / (1 - s ^ 2) := by
  field_simp
  ring

end GrowthLawsOfAnSramCell
